import Mathlib

/-!
# Area added per volume deposited on a curved tin tip

A tin protrusion in a plating bath is modelled as a cylindrical shaft with a hemispherical cap. The metal is incompressible and has a constant, isotropic surface tension, so curvature adds a cost to deposition that is proportional to the area created per volume deposited.

For a surface patch, k1 and k2 are the principal curvatures, positive for convex metal, and their sum is the total curvature. The variable z is the distance by which the patch advances along its normal, and (1 + k1·z)(1 + k2·z) is taken as the ratio of its new area to its original area.

For the shaft, rr is the radius and ll the length, so 2π·rr·ll is its lateral area and π·rr²·ll its volume. Both are differentiated with respect to rr at fixed ll.
-/

open Real

namespace AreaAddedPerVolumeDepositedOn

/-- For a patch with positive principal curvatures k1 and k2, the derivative of the area ratio (1 + k1·z)(1 + k2·z) with respect to the advance z, at z = 0, is the total curvature k1 + k2. -/
theorem initial_relative_area_growth_eq_total_curvature (k1 k2 : ℝ) (hk1 : 0 < k1) (hk2 : 0 < k2) :
    deriv (fun z ↦ (1 + k1 * z) * (1 + k2 * z)) 0 = k1 + k2 := by
  have hder : HasDerivAt (fun z ↦ (1 + k1 * z) * (1 + k2 * z)) _ 0 :=
    (((hasDerivAt_id' _).const_mul k1).const_add 1).fun_mul (((hasDerivAt_id' _).const_mul k2).const_add 1)
  rw [hder.deriv]
  ring

/-- For a cylinder of positive radius rr and fixed positive length ll, the derivative of the lateral area with respect to the radius, divided by the nonzero derivative of the volume with respect to the radius, is 1/rr. -/
theorem shaft_area_added_per_volume_eq_inverse_radius (rr ll : ℝ) (hrr : 0 < rr) (hll : 0 < ll) (hne : deriv (fun rr ↦ π * rr ^ 2 * ll) rr ≠ 0) :
    deriv (fun rr ↦ 2 * π * rr * ll) rr / deriv (fun rr ↦ π * rr ^ 2 * ll) rr = 1 / rr := by
  have hder1 : HasDerivAt (fun rr ↦ 2 * π * rr * ll) _ rr :=
    ((hasDerivAt_id' _).const_mul (2 * π)).mul_const ll
  have hder2 : HasDerivAt (fun rr ↦ π * rr ^ 2 * ll) _ rr :=
    (((hasDerivAt_id' _).fun_pow 2).const_mul π).mul_const ll
  rw [hder1.deriv, hder2.deriv]
  field_simp
  ring

end AreaAddedPerVolumeDepositedOn
